import Mathlib

/-!
# Steady flux of Cu⁺ ions against a reversed field

Cu⁺ ions diffuse through a dielectric film from a copper source at position 0 to an absorbing counter electrode at position L, while a uniform reversed field makes them drift back towards the source. The state is steady, the diffusivity is constant, and ions are neither trapped nor created in the film.

L is the film thickness, D the diffusivity, w > 0 the speed of the backward drift (drift velocity −w), and C the ion concentration at the source. At the distance x from the source the ion concentration is prof. Jr is the steady flux under the reversed field, positive towards the counter electrode.

The reduced drift is u = wL/D. In units of DC/L, the reverse flux is u/(exp u − 1), and the forward flux at the same drift speed is u/(1 − exp(−u)).
-/

open Real

namespace SteadyFluxOfCuIonsAgainst

/-- For the drift velocity v = −w, the general flux formula vC/(1 − exp(−vL/D)) gives the reverse flux Jr. -/
theorem general_flux_at_negative_drift_eq_reverse_flux (L w D C Jr : ℝ) (hL : 0 < L) (hw : 0 < w) (hD : 0 < D) (hC : 0 < C)
    (hne : exp (w * L / D) - 1 ≠ 0) (hne1 : 1 - exp ((-(-w)) * L / D) ≠ 0)
    (eJr : Jr = w * C / (exp (w * L / D) - 1)) :
    (-w) * C / (1 - exp ((-(-w)) * L / D)) = Jr := by
  subst eJr
  grind

/-- For the concentration profile under reverse drift, the drift flux and the diffusive flux at x add up to Jr. -/
theorem reverse_profile_satisfies_flux_equation (x L w D C Jr prof : ℝ) (hx : 0 < x) (hL : 0 < L) (hw : 0 < w) (hD : 0 < D) (hC : 0 < C)
    (hne : exp (w * L / D) - 1 ≠ 0) (eJr : Jr = w * C / (exp (w * L / D) - 1))
    (eprof : prof = C * (exp (w * (L - x) / D) - 1) / (exp (w * L / D) - 1)) :
    (-w) * prof - D * deriv (fun x ↦ C * (exp (w * (L - x) / D) - 1) / (exp (w * L / D) - 1)) x = Jr := by
  subst eprof eJr
  have hder : HasDerivAt (fun x ↦ C * (exp (w * (L - x) / D) - 1) / (exp (w * L / D) - 1)) _ x :=
    ((((((hasDerivAt_id' _).const_sub L).const_mul w).div_const D).exp.sub_const 1).const_mul C).div_const (exp (w * L / D) - 1)
  rw [hder.deriv]
  field_simp
  ring

/-- At the source, the concentration profile takes the value C. -/
theorem reverse_profile_at_source (L w D C : ℝ) (hL : 0 < L) (hw : 0 < w) (hD : 0 < D) (hC : 0 < C)
    (hne : exp (w * L / D) - 1 ≠ 0) :
    C * (exp (w * (L - 0) / D) - 1) / (exp (w * L / D) - 1) = C := by
  field_simp
  ring

/-- At the counter electrode, the concentration profile is zero. -/
theorem reverse_profile_at_counter_electrode (L w D C : ℝ) (hL : 0 < L) (hw : 0 < w) (hD : 0 < D) (hC : 0 < C)
    (hne : exp (w * L / D) - 1 ≠ 0) :
    C * (exp (w * (L - L) / D) - 1) / (exp (w * L / D) - 1) = 0 := by
  norm_num

/-- The reduced forward flux is exp u times the reduced reverse flux. -/
theorem forward_flux_eq_exp_mul_reverse_flux (u : ℝ) (hu : 0 < u) (hne : 1 - exp (-u) ≠ 0) (hne1 : exp u - 1 ≠ 0) :
    u / (1 - exp (-u)) = exp u * u / (exp u - 1) := by
  simp only [Real.exp_add, Real.exp_sub, Real.exp_neg]
  field_simp

/-- The reduced forward flux exceeds the reduced reverse flux by u. -/
theorem forward_flux_sub_reverse_flux (u : ℝ) (hu : 0 < u) (hne : 1 - exp (-u) ≠ 0) (hne1 : exp u - 1 ≠ 0) :
    u / (1 - exp (-u)) - u / (exp u - 1) = u := by
  simp only [Real.exp_add, Real.exp_sub, Real.exp_neg]
  field_simp

/-- The logarithm of the reduced reverse flux falls with u at the rate 1/(1 − exp(−u)) − 1/u. -/
theorem neg_log_slope_of_reverse_flux (u : ℝ) (hu : 0 < u) (hne : exp u - 1 ≠ 0) (hne1 : 1 - exp (-u) ≠ 0) :
    -deriv (fun u ↦ log (u / (exp u - 1))) u = 1 / (1 - exp (-u)) - 1 / u := by
  have hder : HasDerivAt (fun u ↦ log (u / (exp u - 1))) _ u :=
    ((hasDerivAt_id' _).fun_div ((hasDerivAt_id' _).exp.sub_const 1) hne).log (by positivity)
  rw [hder.deriv]
  simp only [Real.exp_add, Real.exp_sub, Real.exp_neg]
  field_simp
  ring

/-- The strong-drift law u·exp(−u) lies below the reduced reverse flux by the fraction exp(−u) of that flux. -/
theorem strong_drift_law_shortfall (u : ℝ) (hu : 0 < u) (hne : exp u - 1 ≠ 0) :
    u / (exp u - 1) - u * exp (-u) = exp (-u) * u / (exp u - 1) := by
  simp only [Real.exp_add, Real.exp_sub, Real.exp_neg]
  field_simp
  ring

end SteadyFluxOfCuIonsAgainst
